import Mathlib

/-!
# Near-circular orbits in Bertrand's theorem and level splitting by a weak quartic term

The theorems check algebra resting on these premises. In a power-law central potential, the relative deviation ξ of 1/r from its circular-orbit value obeys, to third order, d²ξ/dθ² + b²ξ = c2·ξ² + c3·ξ³. Here θ is the polar angle and b the ratio of radial to orbital frequency for nearly circular orbits. To second order in the amplitude, the squared frequency of ξ in θ is b² minus the squared amplitude times 5·c2²/(6b²) + 3·c3/4.

For a quantum particle of mass m in V = mω²r²/2 + λr⁴ with small λ, n counts radial nodes and l is the orbital quantum number (both real in the theorems). Oscillator shells have fixed N = 2n + l. The first-order level shift is −Kħ²⟨ρ²⟩, with K = −λ/(m²ω²) and ρ = mωr²/ħ. The Laguerre recurrence gives ⟨ρ²⟩ as a sum of three squared coefficients.
-/

open Real

namespace NearCircularOrbitsInBertrandS

/-- For b > 0 and the power-law coefficients c2 = b²(b² − 1)/2 and c3 = −b²(b² − 1)(b² + 1)/6, the combination 5·c2²/(6b²) + 3·c3/4, which multiplies minus the squared amplitude in the squared frequency, equals b²(b² − 1)(b² − 4)/12. -/
theorem amplitude_coefficient_of_squared_frequency_factorises (b c2 c3 : ℝ) (hb : 0 < b) (ec2 : c2 = b ^ 2 * (b ^ 2 - 1) / 2)
    (ec3 : c3 = (-b ^ 2) * (b ^ 2 - 1) * (b ^ 2 + 1) / 6) :
    5 * c2 ^ 2 / (6 * b ^ 2) + 3 * c3 / 4 = b ^ 2 * (b ^ 2 - 1) * (b ^ 2 - 4) / 12 := by
  subst ec3 ec2
  field_simp
  ring

/-- With N = 2n + l, the sum (N + 3/2)² + (n + 1)(n + l + 3/2) + n(n + l + 1/2), which gives ⟨ρ²⟩ in an oscillator state, equals [3(N + 3/2)² − l(l + 1) + 3/4]/2. -/
theorem rho_squared_sum_in_terms_of_shell_and_l (n l : ℝ) :
    (2 * n + l + 3 / 2) ^ 2 + (n + 1) * (n + l + 3 / 2) + n * (n + l + 1 / 2) = (3 * (2 * n + l + 3 / 2) ^ 2 - l * (l + 1) + 3 / 4) / 2 := by
  ring

/-- The rigid-rotor term l(l + 1)/2 of the level shift, in units of Kħ², changes by 2l + 3 when l is replaced by l + 2. -/
theorem rotor_term_gap_between_l_and_l_plus_two (l : ℝ) :
    ((l + 2) * (l + 3) - l * (l + 1)) / 2 = 2 * l + 3 := by
  ring

end NearCircularOrbitsInBertrandS
